import Mathlib

/-!
# Two values of the sound-speed polynomial of a supersolid with a movable lattice

A Bose gas at zero temperature, described by Gross–Pitaevskii theory, has a spontaneous density modulation along x that is free to move. Long waves along x are assumed to obey local equilibrium. The lattice displacement u has elastic energy density ½mn₀b²(∂ₓu)², with no coupling between strain and density; m is the particle mass and n₀ the mean density. Continuity, the Josephson equation, momentum balance and the current relation in the lattice frame give Q(c²) = 0 for the sound speed c, where

Q(s) = (1 − fₛ)s² − [(1 − fₛ)c₀² + b²]s + fₛc₀²b².

The theorems take this polynomial as given and evaluate it at two points. In them, ff is the superfluid fraction fₛ along x, bb is the elastic speed b, and cz is the speed c₀, with c₀² = (n₀/m)·dμ/dn and μ the chemical potential. All three are positive.
-/

open Real

namespace TwoValuesOfTheSoundSpeed

/-- At s = fₛc₀², the squared sound speed along x for a pinned lattice, the polynomial Q equals −fₛ(1 − fₛ)²c₀⁴. -/
theorem sound_polynomial_at_pinned_speed_squared (bb cz ff : ℝ) (hbb : 0 < bb) (hcz : 0 < cz) (hff : 0 < ff) :
    (1 - ff) * (ff * cz ^ 2) ^ 2 - ((1 - ff) * cz ^ 2 + bb ^ 2) * (ff * cz ^ 2) + ff * cz ^ 2 * bb ^ 2 = (-ff) * (1 - ff) ^ 2 * cz ^ 4 := by
  ring

/-- At s = c₀², the polynomial Q equals −(1 − fₛ)b²c₀². -/
theorem sound_polynomial_at_c0_squared (bb cz ff : ℝ) (hbb : 0 < bb) (hcz : 0 < cz) (hff : 0 < ff) :
    (1 - ff) * (cz ^ 2) ^ 2 - ((1 - ff) * cz ^ 2 + bb ^ 2) * cz ^ 2 + ff * cz ^ 2 * bb ^ 2 = (-(1 - ff)) * bb ^ 2 * cz ^ 2 := by
  ring

end TwoValuesOfTheSoundSpeed
